import Mathlib

/-!
# Depletion width and drain–source voltage in a superjunction drift region

In a superjunction drift region, n and p pillars alternate along the lateral coordinate x with pitch ap. They run from the source plane y = 0 to the drain plane y = Ls. The permittivity es is uniform.

For one partly depleted pillar junction, the depletion approximation is used with a purely lateral field. Here qs is the elementary charge, and Nd and Na are the uniform, fully ionized donor and acceptor densities. The depletion depths xn and xp hold charges +sg and −sg per junction area, and kk = (1/Nd + 1/Na)/qs.

For the fully depleted region at blocking voltage Vs, the following model potential is taken as given:
φ(x, y) = Vs·y/Ls + (rho/es)·(ap/2π)²·cos(2πx/ap)·[1 − cosh(2π(y − Ls/2)/ap)/cosh(πLs/ap)].
Here rho is the amplitude of a space-charge density modelled as rho·cos(2πx/ap). All parameters, and x, are positive.
-/

open Real

namespace DepletionWidthAndDrainSourceVoltage

/-- With depletion depths xn = sg/(qs·Nd) and xp = sg/(qs·Na), the total depletion width xn + xp equals kk times the charge per junction area sg. -/
theorem depletion_width_proportional_to_charge (qs Nd Na sg kk xn xp : ℝ) (hqs : 0 < qs) (hNd : 0 < Nd) (hNa : 0 < Na) (hsg : 0 < sg)
    (ekk : kk = (1 / Nd + 1 / Na) / qs) (exn : xn = sg / (qs * Nd))
    (exp : xp = sg / (qs * Na)) :
    xn + xp = kk * sg := by
  subst exp exn ekk
  ring

/-- At any lateral position x > 0, the model potential on the drain plane minus that on the source plane, φ(x, Ls) − φ(x, 0), equals the blocking voltage Vs. -/
theorem model_potential_drain_source_difference_eq_voltage (Ls es x Vs rho ap : ℝ) (hLs : 0 < Ls) (hes : 0 < es) (hx : 0 < x) (hVs : 0 < Vs)
    (hrho : 0 < rho) (hap : 0 < ap) :
    Vs * Ls / Ls + rho * (ap / (2 * π)) ^ 2 / es * cos (2 * π * x / ap) * (1 - cosh (2 * π * (Ls - Ls / 2) / ap) / cosh (π * Ls / ap)) - (Vs * 0 / Ls + rho * (ap / (2 * π)) ^ 2 / es * cos (2 * π * x / ap) * (1 - cosh (2 * π * (0 - Ls / 2) / ap) / cosh (π * Ls / ap))) = Vs := by
  simp only [Real.sinh_eq, Real.cosh_eq, Real.tanh_eq_sinh_div_cosh]
  field_simp
  ring

end DepletionWidthAndDrainSourceVoltage
